import Mathlib

/-!
# Exchange potential, exchange energy and orbital energy of a two-electron ion in the single-exponential estimate

Two electrons in a singlet share one orbital around a point nucleus of charge Zs > 0 and repel each other by ls/|r − r′|, with ls > 0 (physically 1). Hartree atomic units and the exchange-only Kohn–Sham approximation are used, with the exchange potential vanishing at infinity. The following expressions are taken as premises.

For a trial orbital proportional to exp(−ζr), the energy is minimal at the exponent zsing = Zs − 5·ls/16. In this estimate the exchange potential at the nucleus is vE = −ls·zsing, the exchange energy is xE = −5·ls·zsing/8, and the orbital energy is −zsing²/2 + 5·ls·zsing/16.

After one electron is removed, the orbital is hydrogenic with exponent Zs. The exchange potential at the nucleus is then −ls·Zs, and the exchange energy is −5·ls·Zs/16.
-/

open Real

namespace ExchangePotentialExchangeEnergyAndOrbital

/-- At fixed repulsion strength ls, the derivative of the estimated two-electron orbital energy with respect to the nuclear charge Zs is −(Zs − 5·ls/8). -/
theorem orbital_energy_estimate_deriv_nuclear_charge (Zs ls : ℝ) (hZs : 0 < Zs) (hls : 0 < ls) :
    deriv (fun Zs ↦ (-(Zs - 5 * ls / 16) ^ 2) / 2 + 5 * ls * (Zs - 5 * ls / 16) / 16) Zs = -(Zs - 5 * ls / 8) := by
  have hder : HasDerivAt (fun Zs ↦ (-(Zs - 5 * ls / 16) ^ 2) / 2 + 5 * ls * (Zs - 5 * ls / 16) / 16) _ Zs :=
    ((((hasDerivAt_id' _).sub_const (5 * ls / 16)).fun_pow 2).fun_neg.div_const 2).fun_add ((((hasDerivAt_id' _).sub_const (5 * ls / 16)).const_mul (5 * ls)).div_const 16)
  rw [hder.deriv]
  ring

/-- At fixed nuclear charge Zs, the derivative of the estimated two-electron orbital energy with respect to the repulsion strength ls is (5/8)·(Zs − 15·ls/32). -/
theorem orbital_energy_estimate_deriv_repulsion_strength (Zs ls : ℝ) (hZs : 0 < Zs) (hls : 0 < ls) :
    deriv (fun ls ↦ (-(Zs - 5 * ls / 16) ^ 2) / 2 + 5 * ls * (Zs - 5 * ls / 16) / 16) ls = 5 * (Zs - 15 * ls / 32) / 8 := by
  have hder : HasDerivAt (fun ls ↦ (-(Zs - 5 * ls / 16) ^ 2) / 2 + 5 * ls * (Zs - 5 * ls / 16) / 16) _ ls :=
    ((((((hasDerivAt_id' _).const_mul 5).div_const 16).const_sub Zs).fun_pow 2).fun_neg.div_const 2).fun_add ((((hasDerivAt_id' _).const_mul 5).fun_mul ((((hasDerivAt_id' _).const_mul 5).div_const 16).const_sub Zs)).div_const 16)
  rw [hder.deriv]
  ring

/-- The one-electron exchange potential at the nucleus, −ls·Zs, minus the two-electron estimate vE equals −5·ls²/16. -/
theorem exchange_potential_at_nucleus_change_on_electron_removal (Zs ls zsing vE : ℝ) (hZs : 0 < Zs) (hls : 0 < ls) (ezsing : zsing = Zs - 5 * ls / 16)
    (evE : vE = (-ls) * zsing) :
    (-ls) * Zs - vE = (-5) * ls ^ 2 / 16 := by
  subst evE ezsing
  ring

/-- The one-electron exchange energy, −5·ls·Zs/16, minus the two-electron estimate xE equals (5·ls/16)·(Zs − 5·ls/8). -/
theorem exchange_energy_change_on_electron_removal (Zs ls zsing xE : ℝ) (hZs : 0 < Zs) (hls : 0 < ls) (ezsing : zsing = Zs - 5 * ls / 16)
    (exE : xE = (-5) * ls * zsing / 8) :
    (-5) * ls * Zs / 16 - xE = 5 * ls * (Zs - 5 * ls / 8) / 16 := by
  subst exE ezsing
  ring

end ExchangePotentialExchangeEnergyAndOrbital
